import Mathlib

/-!
# Beam current and spot size of an electron probe with spherical aberration

An electron beam is focused to a spot by a lens with spherical aberration. The source image and the beam cone are uniformly filled, and the half-angle α of the cone at the target is small. The squared spot diameter is the sum of the squared diameters of the aberration-free source image and of the aberration disc; other sources of blur are neglected.

x is α², b is the brightness at the target (current per unit projected area and unit solid angle), s is the spherical aberration coefficient, defined so that the aberration disc has the diameter s·α³/2, and w is the spot diameter. For a beam current I, A1 is 4·I/(π²·b), which equals the squared diameter of the source image times α².
-/

open Real

namespace BeamCurrentAndSpotSizeOf

/-- At fixed spot diameter, brightness and aberration coefficient, the derivative of the beam current with respect to the squared half-angle x is (π²·b/4)·(w² − s²·x³). -/
theorem deriv_beam_current_at_fixed_spot_diameter (x b s w : ℝ) (hx : 0 < x) (hb : 0 < b) (hs : 0 < s) (hw : 0 < w) :
    deriv (fun x ↦ π ^ 2 * b / 4 * x * (w ^ 2 - (s * (√x) ^ 3 / 2) ^ 2)) x = π ^ 2 * b / 4 * (w ^ 2 - s ^ 2 * x ^ 3) := by
  have hder : HasDerivAt (fun x ↦ π ^ 2 * b / 4 * x * (w ^ 2 - (s * (√x) ^ 3 / 2) ^ 2)) _ x :=
    ((hasDerivAt_id' _).const_mul (π ^ 2 * b / 4)).fun_mul (((((((hasDerivAt_id' _).sqrt (by positivity)).fun_pow 3).const_mul s).div_const 2).fun_pow 2).const_sub (w ^ 2))
  rw [hder.deriv]
  grind

/-- The cube of one third of the squared source image diameter A1/x, times the squared aberration disc diameter s²·x³/4, equals A1³·s²/108, which does not contain the half-angle. -/
theorem image_third_cubed_mul_aberration_disc_sq (x s A1 : ℝ) (hx : 0 < x) (hs : 0 < s) (hA1 : 0 < A1) :
    (A1 / (3 * x)) ^ 3 * s ^ 2 * x ^ 3 / 4 = A1 ^ 3 * s ^ 2 / 108 := by
  field_simp
  ring

end BeamCurrentAndSpotSizeOf
